import Mathlib

/-!
# Casida equation: the single-pole approximation and the 1/R term of charge-transfer energies

Singlet excitations are treated in adiabatic Kohn–Sham response with a fraction cx of Fock exchange. For one transition and cx = 0, p1 is the orbital gap and k11 the Hartree–exchange-correlation kernel integral of the occupied–virtual orbital product with itself. The Casida equation gives the squared excitation energy p1·(p1 + 4·k11); the single-pole approximation to the energy is p1 + 2·k11.

For charge transfer, a closed-shell donor and acceptor with charges qD·e and qA·e lie a distance R apart without overlap; κ = e²/(4πε₀). coefResp and coefCT are the coefficients of κ/R in the response excitation energy and the many-electron energy difference, respectively. The premises, through order 1/R, are that the fragments interact as point charges, the acceptor orbital energy shifts by −qD·κ/R, the donor orbital energy shifts by −qA·κ/R, and Fock exchange adds −cx·κ/R to the excitation energy.
-/

open Real

namespace CasidaEquationTheSinglePoleApproximation

/-- For a positive orbital gap p1 and a positive kernel integral k11, the square of the single-pole approximation exceeds the squared Casida excitation energy by 4·k11². -/
theorem single_pole_squared_minus_casida_squared (p1 k11 : ℝ) (hp1 : 0 < p1) (hk11 : 0 < k11) :
    (p1 + 2 * k11) ^ 2 - p1 * (p1 + 4 * k11) = 4 * k11 ^ 2 := by
  ring

/-- Moving one electron from the donor to the acceptor changes the product of their charge numbers by qA − qD − 1. -/
theorem charge_product_change_on_electron_transfer (qD qA : ℝ) :
    (qD + 1) * (qA - 1) - qD * qA = qA - qD - 1 := by
  ring

/-- Let coefResp be the acceptor orbital's shift coefficient −qD minus the donor orbital's −qA, minus cx, and let coefCT be the change in the product of the charge numbers. Then coefResp − coefCT = 1 − cx for any fragment charges. -/
theorem response_minus_many_electron_coulomb_coefficient (cx qD qA coefCT coefResp : ℝ) (ecoefCT : coefCT = (qD + 1) * (qA - 1) - qD * qA)
    (ecoefResp : coefResp = (-qD) - (-qA) - cx) :
    coefResp - coefCT = 1 - cx := by
  subst ecoefResp ecoefCT
  ring

/-- For the donor H⁻ (qD = −1) and the acceptor Li⁺ (qA = 1), the expression (−qD) − (−qA) − cx for the coefficient of κ/R in the response excitation energy equals 2 − cx. -/
theorem lithium_hydride_response_coulomb_coefficient (cx : ℝ) :
    (-(-1)) - (-1) - cx = 2 - cx := by
  ring

end CasidaEquationTheSinglePoleApproximation
